import Mathlib

/-!
# Isotropic and anisotropic hyperfine coupling of a p-type centre with spin–orbit coupling

An unpaired spin 1/2 occupies a p_z orbital. Spin–orbit coupling admixes the degenerate orbitals p_x and p_y, which share its radial function. The symbol q is the g shift δg = g⊥ − gₑ, with gₑ = 2; ac is the contact coupling a; pc is the dipolar constant P = (μ₀/4π) gₑ μ_B g_N μ_N ⟨r⁻³⟩, with g_N the nuclear g factor and r the electron–nucleus distance. To first order in the ratio of spin–orbit constant to orbital splitting, the principal values of the hyperfine tensor, parallel and perpendicular to z, are

A∥ = a + P(4/5 − 3δg/5),
A⊥ = a + P(−2/5 + 13δg/10).

The theorems take these expressions as given and state algebraic consequences of them. They assume q, ac and pc positive; a positive g shift corresponds to a hole in an otherwise filled p shell.
-/

open Real

namespace IsotropicAndAnisotropicHyperfineCouplingOf

/-- The isotropic hyperfine coupling (A∥ + 2A⊥)/3 equals the contact coupling a plus the pseudocontact part (2/3)P δg. -/
theorem isotropic_hyperfine_eq_contact_plus_pseudocontact (q ac pc : ℝ) (hq : 0 < q) (hac : 0 < ac) (hpc : 0 < pc) :
    (ac + pc * (4 / 5 - 3 * q / 5) + 2 * (ac + pc * ((-2) / 5 + 13 * q / 10))) / 3 = ac + 2 * pc * q / 3 := by
  ring

/-- The difference A∥ − A⊥ of the principal values equals P(6/5 − 19δg/10), which does not contain the contact coupling a. -/
theorem hyperfine_anisotropy_independent_of_contact_coupling (q ac pc : ℝ) (hq : 0 < q) (hac : 0 < ac) (hpc : 0 < pc) :
    ac + pc * (4 / 5 - 3 * q / 5) - (ac + pc * ((-2) / 5 + 13 * q / 10)) = pc * (6 / 5 - 19 * q / 10) := by
  ring

end IsotropicAndAnisotropicHyperfineCouplingOf
